import Mathlib

/-!
# Γ7 levels at the valence band edge of wurtzite with anisotropic spin-orbit coupling

The valence band edge of a wurtzite crystal is described at the zone centre by three p-like orbital states with spin, not coupled to other bands. This gives one Γ9 level and two Γ7 levels.

u is the crystal-field splitting, positive when the p_x and p_y states lie above p_z without spin-orbit coupling. v is the spin-orbit splitting parameter for coupling along the c axis, and v(1 + y) is the one for coupling across it, so y is the relative anisotropy. f is the energy separation of the two Γ7 levels, and rs is the quasi-cubic expression for this separation. Measured downward from Γ9, the upper Γ7 level lies at (u + v − f)/2 and the lower one at (u + v + f)/2.
-/

open Real

namespace LevelsAtTheValenceBandEdge

/-- When the spin-orbit coupling is equally strong along and across the c axis, the formula for the separation of the two Γ7 levels gives the quasi-cubic value rs. -/
theorem gamma7_separation_isotropic_eq_quasi_cubic (u v rs : ℝ) (hu : 0 < u) (hv : 0 < v) (ers : rs = √((u + v) ^ 2 - 8 * u * v / 3)) :
    √((u - v / 3) ^ 2 + 8 * v ^ 2 * (1 + 0) ^ 2 / 9) = rs := by
  subst ers
  ring

/-- The product of the two Γ7 distances from Γ9, written as ((u + v)² − f²)/4, equals 2uv/3 minus the anisotropy term 2v²y(2 + y)/9. -/
theorem product_of_gamma7_distances_from_gamma9 (u v y f : ℝ) (hu : 0 < u) (hv : 0 < v) (hy : 0 < y)
    (ef : f = √((u - v / 3) ^ 2 + 8 * v ^ 2 * (1 + y) ^ 2 / 9)) :
    ((u + v) ^ 2 - f ^ 2) / 4 = 2 * u * v / 3 - 2 * v ^ 2 * y * (2 + y) / 9 := by
  subst ef
  rw [Real.sq_sqrt (by positivity)]
  ring

end LevelsAtTheValenceBandEdge
